import Mathlib

/-!
# Temperature slopes of the evaporation-limited etch rate and the saturation pressure

A metal etching through a condensed halide, such as aluminium leaving as Al₂Cl₆, recedes no faster than the halide evaporates. In a one-site model, each product molecule moves classically, with Maxwellian velocities, in a surface box where its energy is lower by E than in the ideal vapour. The binding energy, box dimensions, evaporation coefficient and metal atom density are taken as independent of the temperature T.

The symbol th is the thermal energy k_B·T, and es is the binding energy E; both are positive. The model gives an etch-rate bound proportional to √th·exp(−es/th) and a saturation pressure proportional to th·exp(−es/th). The theorems start from these forms, omitting constant prefactors, which do not affect logarithmic derivatives. Here log is the natural logarithm, and derivatives are taken with respect to th, so th²·d/dth equals k_B·T²·d/dT. Applied to a rate's logarithm, this gives its apparent activation energy.
-/

open Real

namespace TemperatureSlopesOfTheEvaporationLimited

/-- For the temperature factor √th·exp(−es/th) of the etch-rate bound, th² times the derivative of its logarithm with respect to th equals es + th/2. That is, its apparent activation energy is E + k_B·T/2. -/
theorem etch_rate_bound_apparent_activation_energy (th es : ℝ) (hth : 0 < th) (hes : 0 < es) :
    th ^ 2 * deriv (fun th ↦ log (√th * exp ((-es) / th))) th = es + th / 2 := by
  have hder : HasDerivAt (fun th ↦ log (√th * exp ((-es) / th))) _ th :=
    (((hasDerivAt_id' _).sqrt (by positivity)).fun_mul ((hasDerivAt_const _ (-es)).fun_div (hasDerivAt_id' _) (by positivity)).exp).log (by positivity)
  rw [hder.deriv]
  field_simp
  rw [Real.sq_sqrt (by positivity)]
  ring

/-- For the temperature factor th·exp(−es/th) of the saturation pressure, th² times the derivative of its logarithm with respect to th equals es + th, that is, E + k_B·T. -/
theorem saturation_pressure_logarithmic_slope (th es : ℝ) (hth : 0 < th) (hes : 0 < es) :
    th ^ 2 * deriv (fun th ↦ log (th * exp ((-es) / th))) th = es + th := by
  have hder : HasDerivAt (fun th ↦ log (th * exp ((-es) / th))) _ th :=
    ((hasDerivAt_id' _).fun_mul ((hasDerivAt_const _ (-es)).fun_div (hasDerivAt_id' _) (by positivity)).exp).log (by positivity)
  rw [hder.deriv]
  field_simp
  ring

end TemperatureSlopesOfTheEvaporationLimited
